# A property affine in each sublattice composition is bilinear, and it is a plane exactly when its diagonal corner sums agree

A plane drawn through three corner compounds of a quaternary alloy misses the fourth whenever $P(0,0)+P(1,1)\neq P(0,1)+P(1,0)$, even if the property $P(x,y)$ is exactly affine in each of the sublattice compositions $x,y\in[0,1]$ while the other is held fixed. Affine behaviour on each sublattice gives the bilinear interpolation of the four corners instead, and this is a plane only when the two diagonal sums are equal.

```lean
import Mathlib

open Set

namespace QuaternaryVegard

noncomputable section

/-- The range of a sublattice composition. -/
local notation "𝕌" => Set.Icc (0 : ℝ) 1

/-- Vegard's law on one composition axis: the property is affine in the composition on [0,1]. -/
def VegardLine (f : ℝ → ℝ) : Prop :=
  ∃ a b : ℝ, ∀ t ∈ 𝕌, f t = a + b * t

/-- Vegard's law on each sublattice: the property is affine in either composition while the
other one is held fixed. -/
def SublatticeVegard (P : ℝ → ℝ → ℝ) : Prop :=
  (∀ y ∈ 𝕌, VegardLine (fun x => P x y)) ∧ (∀ x ∈ 𝕌, VegardLine (fun y => P x y))

/-- The property is a plane over the composition square. -/
def JointlyAffine (P : ℝ → ℝ → ℝ) : Prop :=
  ∃ a b c : ℝ, ∀ x ∈ 𝕌, ∀ y ∈ 𝕌, P x y = a + b * x + c * y

/-- The bilinear interpolation of the four corner compounds. -/
def bilinearInterp (P : ℝ → ℝ → ℝ) (x y : ℝ) : ℝ :=
  (1 - x) * (1 - y) * P 0 0 + x * (1 - y) * P 1 0 + (1 - x) * y * P 0 1 + x * y * P 1 1

/-- The corner mismatch: the difference between the two diagonal sums of corner values. -/
def cornerMismatch (P : ℝ → ℝ → ℝ) : ℝ :=
  P 0 0 + P 1 1 - P 0 1 - P 1 0

/-- A property that obeys Vegard's law on a line is the composition-weighted mean of its two
end values. -/
theorem vegardLine_endpoints {f : ℝ → ℝ} (h : VegardLine f) {t : ℝ} (ht : t ∈ 𝕌) :
    f t = (1 - t) * f 0 + t * f 1 := by
  obtain ⟨a, b, hf⟩ := h
  have h0 := hf 0 (by simp)
  have h1 := hf 1 (by simp)
  linear_combination hf t ht - (1 - t) * h0 - t * h1

/-- A property obeys Vegard's law on each sublattice exactly when it equals the bilinear
interpolation of its four corner compounds. -/
theorem sublatticeVegard_iff_bilinear (P : ℝ → ℝ → ℝ) :
    SublatticeVegard P ↔ ∀ x ∈ 𝕌, ∀ y ∈ 𝕌, P x y = bilinearInterp P x y := by
  constructor
  · intro h x hx y hy
    -- interpolate in x at fixed y, then in y along the two edges x = 0 and x = 1
    have h1 : P x y = (1 - x) * P 0 y + x * P 1 y :=
      vegardLine_endpoints (f := fun x => P x y) (h.1 y hy) hx
    have h2 : P 0 y = (1 - y) * P 0 0 + y * P 0 1 :=
      vegardLine_endpoints (f := fun y => P 0 y) (h.2 0 (by simp)) hy
    have h3 : P 1 y = (1 - y) * P 1 0 + y * P 1 1 :=
      vegardLine_endpoints (f := fun y => P 1 y) (h.2 1 (by simp)) hy
    unfold bilinearInterp
    linear_combination h1 + (1 - x) * h2 + x * h3
  · intro h
    refine ⟨fun y hy => ⟨(1 - y) * P 0 0 + y * P 0 1,
      (1 - y) * (P 1 0 - P 0 0) + y * (P 1 1 - P 0 1), fun x hx => ?_⟩,
      fun x hx => ⟨(1 - x) * P 0 0 + x * P 1 0,
      (1 - x) * (P 0 1 - P 0 0) + x * (P 1 1 - P 1 0), fun y hy => ?_⟩⟩
    all_goals
      have e := h x hx y hy
      unfold bilinearInterp at e
      beta_reduce
      linear_combination e

/-- A property that is affine in each sublattice composition equals the bilinear interpolation
of its corner compounds, and it is jointly affine if and only if the two diagonal sums of
corner values agree. -/
theorem quaternary_vegard {P : ℝ → ℝ → ℝ} (h : SublatticeVegard P) :
    (∀ x ∈ 𝕌, ∀ y ∈ 𝕌, P x y = bilinearInterp P x y) ∧
      (JointlyAffine P ↔ P 0 0 + P 1 1 = P 0 1 + P 1 0) := by
  have hb := (sublatticeVegard_iff_bilinear P).1 h
  refine ⟨hb, ?_, ?_⟩
  · -- a plane has equal diagonal sums
    rintro ⟨a, b, c, hP⟩
    have h00 := hP 0 (by simp) 0 (by simp)
    have h11 := hP 1 (by simp) 1 (by simp)
    have h01 := hP 0 (by simp) 1 (by simp)
    have h10 := hP 1 (by simp) 0 (by simp)
    linear_combination h00 + h11 - h01 - h10
  · -- the only non-planar term is x * y times the corner mismatch
    intro hE
    refine ⟨P 0 0, P 1 0 - P 0 0, P 0 1 - P 0 0, fun x hx y hy => ?_⟩
    have e := hb x hx y hy
    unfold bilinearInterp at e
    linear_combination e + x * y * hE

/-- Mixing two compositions in proportions 1 - t and t gives another allowed composition. -/
theorem mix_mem {u v t : ℝ} (hu : u ∈ 𝕌) (hv : v ∈ 𝕌) (ht : t ∈ 𝕌) :
    (1 - t) * u + t * v ∈ 𝕌 := by
  obtain ⟨hu0, hu1⟩ := hu
  obtain ⟨hv0, hv1⟩ := hv
  obtain ⟨ht0, ht1⟩ := ht
  constructor
  · nlinarith [mul_nonneg (sub_nonneg.2 ht1) hu0, mul_nonneg ht0 hv0]
  · nlinarith [mul_nonneg (sub_nonneg.2 ht1) (sub_nonneg.2 hu1),
      mul_nonneg ht0 (sub_nonneg.2 hv1)]

/-- If a property obeys Vegard's law on each sublattice, its value at a mixture of two alloys in
proportions 1 - t and t is the linear mean of the two end values minus t * (1 - t) times the product
of the two composition changes and the corner mismatch. -/
theorem bowing_along_path {P : ℝ → ℝ → ℝ} (h : SublatticeVegard P) {x₀ y₀ x₁ y₁ t : ℝ}
    (hx₀ : x₀ ∈ 𝕌) (hy₀ : y₀ ∈ 𝕌) (hx₁ : x₁ ∈ 𝕌) (hy₁ : y₁ ∈ 𝕌) (ht : t ∈ 𝕌) :
    P ((1 - t) * x₀ + t * x₁) ((1 - t) * y₀ + t * y₁) =
      (1 - t) * P x₀ y₀ + t * P x₁ y₁
        - t * (1 - t) * ((x₁ - x₀) * (y₁ - y₀) * cornerMismatch P) := by
  have hb := (sublatticeVegard_iff_bilinear P).1 h
  have hm := hb _ (mix_mem hx₀ hx₁ ht) _ (mix_mem hy₀ hy₁ ht)
  have h0 := hb x₀ hx₀ y₀ hy₀
  have h1 := hb x₁ hx₁ y₁ hy₁
  unfold bilinearInterp at hm h0 h1
  unfold cornerMismatch
  linear_combination hm - (1 - t) * h0 - t * h1

/-- If a property obeys Vegard's law on each sublattice, a planar fit with error at most ε over the
whole composition square exists if and only if ε is at least a quarter of the absolute corner
mismatch. -/
theorem planar_fit_iff {P : ℝ → ℝ → ℝ} (h : SublatticeVegard P) (ε : ℝ) :
    (∃ a b c : ℝ, ∀ x ∈ 𝕌, ∀ y ∈ 𝕌, |P x y - (a + b * x + c * y)| ≤ ε) ↔
      |cornerMismatch P| / 4 ≤ ε := by
  constructor
  · -- the four corner errors combine to the mismatch
    rintro ⟨a, b, c, hP⟩
    obtain ⟨l00, u00⟩ := abs_le.1 (hP 0 (by simp) 0 (by simp))
    obtain ⟨l11, u11⟩ := abs_le.1 (hP 1 (by simp) 1 (by simp))
    obtain ⟨l01, u01⟩ := abs_le.1 (hP 0 (by simp) 1 (by simp))
    obtain ⟨l10, u10⟩ := abs_le.1 (hP 1 (by simp) 0 (by simp))
    have key : |cornerMismatch P| ≤ 4 * ε := by
      unfold cornerMismatch
      exact abs_le.2 ⟨by linarith, by linarith⟩
    linarith
  · intro hε
    refine ⟨P 0 0 - cornerMismatch P / 4, P 1 0 - P 0 0 + cornerMismatch P / 2,
      P 0 1 - P 0 0 + cornerMismatch P / 2, fun x hx y hy => ?_⟩
    -- the remainder is the corner mismatch times (x - 1/2) * (y - 1/2)
    have e : P x y - (P 0 0 - cornerMismatch P / 4
        + (P 1 0 - P 0 0 + cornerMismatch P / 2) * x
        + (P 0 1 - P 0 0 + cornerMismatch P / 2) * y)
        = cornerMismatch P * ((x - 1 / 2) * (y - 1 / 2)) := by
      have hb := (sublatticeVegard_iff_bilinear P).1 h x hx y hy
      unfold bilinearInterp at hb
      unfold cornerMismatch
      linear_combination hb
    have ax : |x - 1 / 2| ≤ 1 / 2 := abs_le.2 ⟨by linarith [hx.1], by linarith [hx.2]⟩
    have ay : |y - 1 / 2| ≤ 1 / 2 := abs_le.2 ⟨by linarith [hy.1], by linarith [hy.2]⟩
    rw [e, abs_mul, abs_mul]
    calc |cornerMismatch P| * (|x - 1 / 2| * |y - 1 / 2|)
        ≤ |cornerMismatch P| * (1 / 2 * (1 / 2)) := by gcongr
      _ = |cornerMismatch P| / 4 := by ring
      _ ≤ ε := hε

/-- The property x * y is affine in each sublattice composition but not jointly affine. -/
theorem sublatticeVegard_witness :
    SublatticeVegard (fun x y => x * y) ∧ ¬ JointlyAffine (fun x y => x * y) := by
  have h : SublatticeVegard (fun x y => x * y) := by
    refine ⟨fun y _ => ⟨0, y, fun x _ => ?_⟩, fun x _ => ⟨0, x, fun y _ => ?_⟩⟩
    · show x * y = 0 + y * x
      ring
    · show x * y = 0 + x * y
      ring
  refine ⟨h, fun hJ => ?_⟩
  have hE := (quaternary_vegard h).2.1 hJ
  norm_num at hE

end

end QuaternaryVegard
```

```lean
#print axioms QuaternaryVegard.sublatticeVegard_iff_bilinear
#print axioms QuaternaryVegard.bowing_along_path
#print axioms QuaternaryVegard.planar_fit_iff
```

```
'QuaternaryVegard.sublatticeVegard_iff_bilinear' depends on axioms: [propext, Classical.choice, Quot.sound]
'QuaternaryVegard.bowing_along_path' depends on axioms: [propext, Classical.choice, Quot.sound]
'QuaternaryVegard.planar_fit_iff' depends on axioms: [propext, Classical.choice, Quot.sound]
```

## The alloy and its composition square

Take an alloy such as Ga$_{1-x}$In$_x$As$_{1-y}$P$_y$, in which $x$ counts the mixing on the cation sublattice and $y$ the mixing on the anion sublattice. The corners of the composition square are GaAs at $(0,0)$, InAs at $(1,0)$, GaP at $(0,1)$ and InP at $(1,1)$. The property may be a lattice parameter, an energy per formula unit or any other real number assigned to a composition.

In Lean the property is a function `P : ℝ → ℝ → ℝ`, and `𝕌` is the interval $[0,1]$. Every condition is imposed on the square alone, so the values of `P` elsewhere are arbitrary. No continuity or smoothness is assumed.

The difference between the two notions of linearity lies in the order of the quantifiers. In `SublatticeVegard`, the composition that is held fixed is chosen first, and the intercept and slope from `VegardLine` may depend on it. In `JointlyAffine`, the three coefficients are chosen once for the whole square. A slope in $x$ that changes with $y$ is therefore allowed by the first definition and forbidden by the second.

The quantity that separates them is `cornerMismatch P`, written here as

$$\Delta = P(0,0)+P(1,1)-P(0,1)-P(1,0).$$

If $P$ is an energy per formula unit, $\Delta$ is the energy of the exchange reaction GaP + InAs → GaAs + InP. It measures how far the effect of exchanging the cation depends on the anion.

Vegard's law, a rule for the lattice parameter whose name is used here for the affine dependence of any property on one composition, is a hypothesis and is not derived from a model of the bonding. A property that bows along a ternary edge, as many band gaps do, does not satisfy it. The description also has no variables for short-range order, temperature or strain: a composition fixes the property.

## From four corners to the whole square

Let $f(t)=a+bt$ on $[0,1]$. Then $f(0)=a$ and $f(1)=a+b$, so

$$f(t)=f(0)+t\,[f(1)-f(0)]=(1-t)f(0)+tf(1).$$

This is `vegardLine_endpoints`. Applied in $x$ at fixed $y$, and then in $y$ along the edges $x=0$ and $x=1$, it gives

$$\begin{aligned}
P(x,y)&=(1-x)P(0,y)+xP(1,y),\\
P(0,y)&=(1-y)P(0,0)+yP(0,1),\\
P(1,y)&=(1-y)P(1,0)+yP(1,1).
\end{aligned}$$

Substituting the last two lines into the first produces the bilinear interpolation

$$\begin{aligned}
P(x,y)={}&(1-x)(1-y)P(0,0)+x(1-y)P(1,0)\\
&+(1-x)yP(0,1)+xyP(1,1).
\end{aligned}$$

In `sublatticeVegard_iff_bilinear` the three equations are `h1`, `h2` and `h3`. For the converse, collect the powers of $x$ at fixed $y$. The intercept is $(1-y)P(0,0)+yP(0,1)$, and the slope is $(1-y)[P(1,0)-P(0,0)]+y[P(1,1)-P(0,1)]$. Exchanging the roles of the two compositions gives the coefficients for the other direction, and the Lean proof supplies both pairs explicitly.

For simulation practice this means that calculations on the four end compounds fix the property at every composition, provided that it is affine in each composition at every fixed value of the other. The absence of bowing along the four ternary edges is not enough: $x(1-x)y(1-y)$ vanishes on all four edges but equals $\tfrac1{16}$ at the centre of the square.

## When the surface is a plane

Expanding the products in the interpolation formula gives

$$\begin{aligned}
P(x,y)={}&P(0,0)+[P(1,0)-P(0,0)]x\\
&+[P(0,1)-P(0,0)]y+\Delta xy.
\end{aligned}$$

If $\Delta=0$, only a plane remains. Conversely, if $P=a+bx+cy$ on the square, the corner values are $a$, $a+b$, $a+c$ and $a+b+c$, and both diagonal sums equal $2a+b+c$. The theorem `quaternary_vegard` states the interpolation formula together with this equivalence.

The property $xy$ shows that the two notions differ. It is affine in either variable, but its diagonal sums are $1$ and $0$. In `sublatticeVegard_witness`, assuming a plane forces these sums to be equal, and `norm_num` finds the contradiction.

## Bowing on a straight composition path

Mix the alloys at $(x_0,y_0)$ and $(x_1,y_1)$ in proportions $1-t$ and $t$, counted in formula units, to form one homogeneous alloy rather than two coexisting phases, and write $d_x=x_1-x_0$ and $d_y=y_1-y_0$. The planar part of $P$ follows the chord between the end values. For the product term,

$$\begin{aligned}
(x_0+td_x)(y_0+td_y)&=x_0y_0+t(x_0d_y+y_0d_x)+t^2d_xd_y,\\
(1-t)x_0y_0+tx_1y_1&=x_0y_0+t(x_0d_y+y_0d_x+d_xd_y).
\end{aligned}$$

The difference is $-t(1-t)d_xd_y$, so the property deviates from the chord by $-t(1-t)d_xd_y\Delta$. This is `bowing_along_path`. The lemma `mix_mem` shows that the mixed composition stays in the square, where the interpolation formula applies.

A path that changes only one sublattice has no deviation. Along the diagonal from GaAs to InP the deviation is $-t(1-t)\Delta$, and along the diagonal from InAs to GaP it has the opposite sign. Parabolic bowing can thus appear on a mixed path although each sublattice obeys Vegard's law exactly.

## The smallest error of a planar fit

Let $r(x,y)$ be the error of some planar fit, with $|r|\le\varepsilon$ on the square. A plane has no corner mismatch, so

$$\Delta=r(0,0)+r(1,1)-r(0,1)-r(1,0),$$

and hence $|\Delta|\le4\varepsilon$. In `planar_fit_iff`, `abs_le` splits each corner bound into two inequalities, which `linarith` combines.

To attain the bound, write

$$xy=\left(x-\tfrac12\right)\left(y-\tfrac12\right)+\tfrac12x+\tfrac12y-\tfrac14.$$

After multiplication by $\Delta$, the last three terms are absorbed into the plane. The remaining error is $\Delta(x-\frac12)(y-\frac12)$, a saddle centred at the equimolar alloy when $\Delta\neq0$. Each bracket has absolute value at most $\frac12$, so the error never exceeds $|\Delta|/4$. The equation `e` in the Lean proof is this decomposition, and the `calc` block is the estimate. The best planar fit therefore has a largest error of exactly $|\Delta|/4$.

## How `linear_combination` carries the algebra

Most of the identities above are closed by `linear_combination`. Given equations $l_i=r_i$ and coefficients $c_i$, it proves a goal $L=R$ by checking that

$$L-R-\sum_i c_i(l_i-r_i)=0$$

holds as an identity of commutative algebra. The combination is linear in the equations, while the coefficients may contain $x$, $y$ and their products.

The step from equal diagonal sums to a plane shows this well. The goal equates $P(x,y)$ with the plane through three corners, `e` is the interpolation formula, and `hE` is the equality of the diagonal sums. The instruction `linear_combination e + x * y * hE` says that the interpolation formula differs from the plane by $xy$ times the corner mismatch, which is the expansion found by hand.

The tactic treats a value such as `P 0 0` as an indivisible symbol. It would do the same with `bilinearInterp P x y`, so `unfold` first exposes the four weighted corner values to the algebra.
